import Mathlib

/-!
# Anisotropic heat conduction in a two-layer periodic stack

A periodic stack consists of two kinds of plane layer with thicknesses w1 and w2 and isotropic, constant conductivities u1 and u2. Each period contains two interfaces. At each interface the temperature drops by r times the normal heat flux per area. Heat flow is steady and without sources, Fourier's law holds in each layer, the normal flux is continuous, and the temperature gradient is uniform within each layer.

The symbol a is the ratio of the stack's effective conductivity along the layers to that across them. The variable t is the tangent of the angle between the mean negative temperature gradient and the layers. The expression (a − 1)·t/(a + t²) is then the tangent of the bending angle, by which the mean heat flux is turned from the mean negative gradient toward the layers.
-/

open Real

namespace AnisotropicHeatConductionInATwo

/-- The ratio of the effective conductivity along the layers to that across them equals 1 plus two terms. One contains the squared difference of the layer conductivities divided by their product, and the other is proportional to r. -/
theorem conductivity_ratio_eq_one_add_layer_term_add_interface_term (u1 u2 w1 w2 r : ℝ) (hu1 : 0 < u1) (hu2 : 0 < u2) (hw1 : 0 < w1) (hw2 : 0 < w2)
    (hr : 0 < r) :
    (w1 * u1 + w2 * u2) * (w1 / u1 + w2 / u2 + 2 * r) / (w1 + w2) ^ 2 = 1 + w1 * w2 * (u1 - u2) ^ 2 / ((w1 + w2) ^ 2 * u1 * u2) + 2 * r * (w1 * u1 + w2 * u2) / (w1 + w2) ^ 2 := by
  field_simp
  ring

/-- The derivative of the tangent of the bending angle with respect to t is zero at t = √a. -/
theorem deriv_tan_bending_angle_eq_zero_at_sqrt_conductivity_ratio (a : ℝ) (ha : 0 < a) :
    deriv (fun t ↦ (a - 1) * t / (a + t ^ 2)) (√a) = 0 := by
  have hder : HasDerivAt (fun t ↦ (a - 1) * t / (a + t ^ 2)) _ (√a) :=
    ((hasDerivAt_id' _).const_mul (a - 1)).fun_div (((hasDerivAt_id' _).fun_pow 2).const_add a) (by positivity)
  rw [hder.deriv]
  grind

end AnisotropicHeatConductionInATwo
